import Mathlib

/-!
# Ion energy and rf phase in a sheath with a linear field factor

An ion of mass M and charge +e starts at rest at the plasma edge x = 0 and crosses a sheath of width s without collisions. The position variable is p = (x/s)^(1/3). The field is (4V₀/(3s))·p·(1 + a·p), where V₀ is a constant voltage and the linear term a·p, with constant coefficient a > 0, stands in place of an rf modulation β·cos θ. The kinetic energy is then e·V₀·p⁴·Q with the energy factor Q = 1 + 4·a·p/5; Qt is its value at p for a = 1/2. The phase is θ = ωt, with ω the angular radio frequency and t the time. It obeys dθ/dp = Ω/√Q, where Ω = ωτ and τ = 3s·√(M/(2eV₀)) is the transit time for a = 0.
-/

open Real

namespace IonEnergyAndRfPhaseIn

/-- For a = 1/2, the phase θ(p) = 2/5 + 100·(√(1 + 2p/5) − 1), which is 2/5 at the plasma edge, has the derivative 20/√Qt with respect to p. This is the phase equation with Ω = 20. -/
theorem deriv_phase_eq_twenty_div_sqrt_energy_factor (p Qt : ℝ) (hp : 0 < p) (eQt : Qt = 1 + 2 * p / 5) :
    deriv (fun p ↦ 2 / 5 + 100 * (√(1 + 2 * p / 5) - 1)) p = 20 / √Qt := by
  subst eQt
  have hder : HasDerivAt (fun p ↦ 2 / 5 + 100 * (√(1 + 2 * p / 5) - 1)) _ p :=
    (((((((hasDerivAt_id' _).const_mul 2).div_const 5).const_add 1).sqrt (by positivity)).sub_const 1).const_mul 100).const_add (2 / 5)
  rw [hder.deriv]
  ring

/-- With Q = 1 + 4ap/5, the derivative of p³·√Q with respect to p is p²·(√Q + 2(1 + ap)/√Q). -/
theorem deriv_cube_mul_sqrt_energy_factor (p a : ℝ) (hp : 0 < p) (ha : 0 < a) :
    deriv (fun p ↦ p ^ 3 * √(1 + 4 * a * p / 5)) p = p ^ 2 * (√(1 + 4 * a * p / 5) + 2 * (1 + a * p) / √(1 + 4 * a * p / 5)) := by
  have hder : HasDerivAt (fun p ↦ p ^ 3 * √(1 + 4 * a * p / 5)) _ p :=
    ((hasDerivAt_id' _).fun_pow 3).fun_mul (((((hasDerivAt_id' _).const_mul (4 * a)).div_const 5).const_add 1).sqrt (by positivity))
  rw [hder.deriv]
  field_simp
  rw [Real.sq_sqrt (by positivity)]
  ring

/-- With Q = 1 + 4ap/5, the derivative of p²·(Q + 2) with respect to p is 2p·(2 + 2(1 + ap) − Q). -/
theorem deriv_sq_mul_energy_factor_add_two (p a : ℝ) (hp : 0 < p) (ha : 0 < a) :
    deriv (fun p ↦ p ^ 2 * (3 + 4 * a * p / 5)) p = 2 * p * (2 + 2 * (1 + a * p) - (1 + 4 * a * p / 5)) := by
  have hder : HasDerivAt (fun p ↦ p ^ 2 * (3 + 4 * a * p / 5)) _ p :=
    ((hasDerivAt_id' _).fun_pow 2).fun_mul ((((hasDerivAt_id' _).const_mul (4 * a)).div_const 5).const_add 3)
  rw [hder.deriv]
  ring

end IonEnergyAndRfPhaseIn
